import Mathlib

/-!
# Pairing of hydrogen atoms on surface dimers: equilibrium occupations

In a model of hydrogen on Si(100), the surface consists of independent two-site dimers in equilibrium, each site holding at most one atom. H₂ desorbs from doubly occupied dimers only, at a rate proportional to their fraction. Two atoms sharing a dimer gain a pairing energy ε, and w = exp(ε/kT), where kT is the thermal energy. Each adsorbed atom contributes a grand canonical factor z. Empty, singly and doubly occupied dimers have weights 1, 2z and wz², with sum q; dividing by q gives their fractions n₀, n₁ and n₂.

Both cov and th denote the coverage (atoms per site). With sq = √(1 + 4(w − 1)·th·(1 − th)), the equilibrium solution, taken as given, is uu = 2·th·(1 − th)/(1 + sq), where uu = n₁/2. The doubly occupied fraction is d2 = th − uu, the empty fraction d0 = 1 − th − uu.
-/

open Real

namespace PairingOfHydrogenAtomsOnSurface

/-- The fractions of empty, singly and doubly occupied dimers satisfy the law of mass action n₁²/(n₀n₂) = 4/w. -/
theorem dimer_occupations_obey_mass_action (w z q : ℝ) (hw : 0 < w) (hz : 0 < z) (eq : q = 1 + 2 * z + w * z ^ 2) :
    (2 * z / q) ^ 2 / (1 / q * (w * z ^ 2 / q)) = 4 / w := by
  subst eq
  field_simp
  ring

/-- Without pairing energy (w = 1), the expression for the doubly occupied fraction equals the square of the coverage. -/
theorem paired_fraction_eq_coverage_sq_without_pairing_energy (th : ℝ) (hth : 0 < th) (hne : 1 + √(1 + 4 * (1 - 1) * th * (1 - th)) ≠ 0) :
    th - 2 * th * (1 - th) / (1 + √(1 + 4 * (1 - 1) * th * (1 - th))) = th ^ 2 := by
  simp
  ring

/-- At fixed w, z times the derivative of ln q with respect to z equals twice the coverage cov = (z + wz²)/q. -/
theorem log_derivative_of_weight_sum_eq_twice_coverage (w z q cov : ℝ) (hw : 0 < w) (hz : 0 < z) (eq : q = 1 + 2 * z + w * z ^ 2)
    (ecov : cov = (z + w * z ^ 2) / q) :
    z * deriv (fun z ↦ log (1 + 2 * z + w * z ^ 2)) z = 2 * cov := by
  subst ecov eq
  have hder : HasDerivAt (fun z ↦ log (1 + 2 * z + w * z ^ 2)) _ z :=
    ((((hasDerivAt_id' _).const_mul 2).const_add 1).fun_add (((hasDerivAt_id' _).fun_pow 2).const_mul w)).log (by positivity)
  rw [hder.deriv]
  ring

/-- The doubly occupied fraction th − uu can be written as th·(sq − 1 + 2·th)/(sq + 1). -/
theorem paired_fraction_factored_form (w th sq uu d2 : ℝ) (hw : 0 < w) (hth : 0 < th) (hne : 1 + sq ≠ 0) (hne1 : sq + 1 ≠ 0)
    (esq : sq = √(1 + 4 * (w - 1) * th * (1 - th))) (euu : uu = 2 * th * (1 - th) / (1 + sq))
    (ed2 : d2 = th - uu) :
    d2 = th * (sq - 1 + 2 * th) / (sq + 1) := by
  subst ed2 euu esq
  field_simp
  ring

/-- The expression for the doubly occupied fraction, evaluated at coverage 1 − th, equals the empty fraction at coverage th for the same w. -/
theorem paired_fraction_at_complementary_coverage_eq_empty_fraction (w th sq uu d0 : ℝ) (hw : 0 < w) (hth : 0 < th) (hne : 1 + sq ≠ 0)
    (hne1 : 1 + √(1 + 4 * (w - 1) * (1 - th) * (1 - (1 - th))) ≠ 0)
    (esq : sq = √(1 + 4 * (w - 1) * th * (1 - th))) (euu : uu = 2 * th * (1 - th) / (1 + sq))
    (ed0 : d0 = 1 - th - uu) :
    1 - th - 2 * (1 - th) * (1 - (1 - th)) / (1 + √(1 + 4 * (w - 1) * (1 - th) * (1 - (1 - th)))) = d0 := by
  subst ed0 euu esq
  ring

end PairingOfHydrogenAtomsOnSurface
